import Mathlib

/-!
# Growth and shrinkage of an extrinsic stacking fault

An extrinsic stacking fault, a disc of radius rr in an unstressed crystal, exchanges atoms at its rim with dilute interstitials held at supersaturation ssy (concentration over equilibrium concentration). Per area, the disc has nsy inserted atoms and free energy gsy. The rim has free energy lsy per length, or alternatively lsy + lone·log(rr/rone) with constants lone and rone. tsy is Boltzmann's constant times temperature. A large fault (rim energy neglected) is stationary at the critical supersaturation sk = exp(gsy/(nsy·tsy)), and uu = log(ssy/sk). wi and wv are the capture rates per rim length of interstitials and vacancies at their equilibrium concentrations. Per rim length, a large fault captures interstitials at rate wi·ssy and, by detailed balance, emits them at rate wi·sk. Where vacancies are included, recombination equilibrium fixes their supersaturation at 1/ssy; their capture and emission rates are wv/ssy and wv/sk.
-/

open Real

namespace GrowthAndShrinkageOfAnExtrinsic

/-- The net rate 2π·rr·wi·(ssy − sk) at which a large fault gains interstitials, divided by the derivative of its number of atoms with respect to the radius, equals (wi/nsy)·(ssy − sk). This rim velocity does not depend on the radius. -/
theorem large_fault_rim_velocity (rr nsy ssy sk wi : ℝ) (hrr : 0 < rr) (hnsy : 0 < nsy) (hssy : 0 < ssy) (hsk : 0 < sk)
    (hwi : 0 < wi) (hne : deriv (fun rr ↦ π * rr ^ 2 * nsy) rr ≠ 0) :
    2 * π * rr * wi * (ssy - sk) / deriv (fun rr ↦ π * rr ^ 2 * nsy) rr = wi / nsy * (ssy - sk) := by
  have hder : HasDerivAt (fun rr ↦ π * rr ^ 2 * nsy) _ rr :=
    (((hasDerivAt_id' _).fun_pow 2).const_mul π).mul_const nsy
  rw [hder.deriv]
  field_simp
  ring

/-- The chemical potential of an atom in a finite fault, taken as the radial derivative of the disc and rim free energy divided by the radial derivative of the number of inserted atoms, equals (gsy + lsy/rr)/nsy. -/
theorem finite_fault_chemical_potential (rr gsy nsy lsy : ℝ) (hrr : 0 < rr) (hgsy : 0 < gsy) (hnsy : 0 < nsy) (hlsy : 0 < lsy)
    (hne : deriv (fun rr ↦ π * rr ^ 2 * nsy) rr ≠ 0) :
    deriv (fun rr ↦ π * rr ^ 2 * gsy + 2 * π * rr * lsy) rr / deriv (fun rr ↦ π * rr ^ 2 * nsy) rr = (gsy + lsy / rr) / nsy := by
  have hder1 : HasDerivAt (fun rr ↦ π * rr ^ 2 * gsy + 2 * π * rr * lsy) _ rr :=
    ((((hasDerivAt_id' _).fun_pow 2).const_mul π).mul_const gsy).fun_add (((hasDerivAt_id' _).const_mul (2 * π)).mul_const lsy)
  have hder2 : HasDerivAt (fun rr ↦ π * rr ^ 2 * nsy) _ rr :=
    (((hasDerivAt_id' _).fun_pow 2).const_mul π).mul_const nsy
  rw [hder1.deriv, hder2.deriv]
  field_simp
  ring

/-- Above the critical supersaturation, with log ssy = gsy/(nsy·tsy) + uu and uu > 0, the total free energy change of fault and reservoir has the radial derivative 2π·lsy·(1 − rr/r*), where r* = lsy/(nsy·tsy)/uu. -/
theorem total_free_energy_slope_via_critical_radius (rr gsy nsy tsy lsy uu : ℝ) (hrr : 0 < rr) (hgsy : 0 < gsy) (hnsy : 0 < nsy)
    (htsy : 0 < tsy) (hlsy : 0 < lsy) (huu : 0 < uu) :
    deriv (fun rr ↦ π * rr ^ 2 * (gsy - nsy * tsy * (gsy / (nsy * tsy) + uu)) + 2 * π * rr * lsy) rr = 2 * π * lsy * (1 - rr / (lsy / (nsy * tsy) / uu)) := by
  have hder : HasDerivAt (fun rr ↦ π * rr ^ 2 * (gsy - nsy * tsy * (gsy / (nsy * tsy) + uu)) + 2 * π * rr * lsy) _ rr :=
    ((((hasDerivAt_id' _).fun_pow 2).const_mul π).mul_const (gsy - nsy * tsy * (gsy / (nsy * tsy) + uu))).fun_add (((hasDerivAt_id' _).const_mul (2 * π)).mul_const lsy)
  rw [hder.deriv]
  field_simp
  ring

/-- If the rim energy per length is lsy + lone·log(rr/rone), the radial derivative of the whole rim energy, divided by 2π·rr, equals (lsy + lone + lone·log(rr/rone))/rr. -/
theorem logarithmic_rim_energy_per_added_area (rr lsy lone rone : ℝ) (hrr : 0 < rr) (hlsy : 0 < lsy) (hlone : 0 < lone)
    (hrone : 0 < rone) :
    deriv (fun rr ↦ 2 * π * rr * (lsy + lone * log (rr / rone))) rr / (2 * π * rr) = (lsy + lone + lone * log (rr / rone)) / rr := by
  have hder : HasDerivAt (fun rr ↦ 2 * π * rr * (lsy + lone * log (rr / rone))) _ rr :=
    ((hasDerivAt_id' _).const_mul (2 * π)).fun_mul (((((hasDerivAt_id' _).div_const rone).log (by positivity)).const_mul lone).const_add lsy)
  rw [hder.deriv]
  field_simp
  ring

/-- With the vacancies at supersaturation 1/ssy, the net rate per rim length at which a large fault gains atoms by interstitial and vacancy exchange factorises as (ssy − sk)·(wi + wv/(ssy·sk)). -/
theorem net_gain_rate_with_vacancies_factorises (ssy sk wi wv : ℝ) (hssy : 0 < ssy) (hsk : 0 < sk) (hwi : 0 < wi) (hwv : 0 < wv) :
    wi * (ssy - sk) + wv * (1 / sk - 1 / ssy) = (ssy - sk) * (wi + wv / (ssy * sk)) := by
  field_simp

end GrowthAndShrinkageOfAnExtrinsic
